import Mathlib

/-!
# Forces on the two Shockley partials of a dissociated 60° misfit dislocation

A straight 60° dislocation glides towards the substrate in a biaxially stressed (001) film with the diamond structure. It is split into two Shockley partials bounding an intrinsic stacking fault. Both lie inside the film and interact as line defects in an infinite isotropic elastic medium, without image forces.

x1 and x2 are the distances of the leading and trailing partial from the surface, measured along the slip plane; x1 − x2 is the fault width. Ks is the repulsion coefficient: the partials repel with force Ks/(x1 − x2) per unit length. gs is the fault energy per area, and ell an arbitrary reference length. fa and fb are the glide forces per unit length that the film stress exerts on the leading and trailing partial. All these quantities are positive. The energy per unit length, up to a constant, is taken as

E = −Ks·ln((x1 − x2)/ell) + gs·(x1 − x2) − fa·x1 − fb·x2.
-/

open Real

namespace ForcesOnTheTwoShockleyPartials

/-- For x1 ≠ x2, the force per unit length on the leading partial, −∂E/∂x1, equals the stress force fa plus the repulsion Ks/(x1 − x2) minus the pull gs of the fault. -/
theorem force_on_leading_partial (x1 x2 Ks gs ell fa fb : ℝ) (hx1 : 0 < x1) (hx2 : 0 < x2) (hKs : 0 < Ks) (hgs : 0 < gs)
    (hell : 0 < ell) (hfa : 0 < fa) (hfb : 0 < fb) (hne : x1 - x2 ≠ 0) :
    -deriv (fun x1 ↦ (-Ks) * log ((x1 - x2) / ell) + gs * (x1 - x2) - fa * x1 - fb * x2) x1 = fa + Ks / (x1 - x2) - gs := by
  have hder : HasDerivAt (fun x1 ↦ (-Ks) * log ((x1 - x2) / ell) + gs * (x1 - x2) - fa * x1 - fb * x2) _ x1 :=
    (((((((hasDerivAt_id' _).sub_const x2).div_const ell).log (by positivity)).const_mul (-Ks)).fun_add (((hasDerivAt_id' _).sub_const x2).const_mul gs)).fun_sub ((hasDerivAt_id' _).const_mul fa)).sub_const (fb * x2)
  rw [hder.deriv]
  field_simp
  ring

/-- For x1 ≠ x2, the force per unit length on the trailing partial, −∂E/∂x2, equals the stress force fb minus the repulsion Ks/(x1 − x2) plus the pull gs of the fault. -/
theorem force_on_trailing_partial (x1 x2 Ks gs ell fa fb : ℝ) (hx1 : 0 < x1) (hx2 : 0 < x2) (hKs : 0 < Ks) (hgs : 0 < gs)
    (hell : 0 < ell) (hfa : 0 < fa) (hfb : 0 < fb) (hne : x1 - x2 ≠ 0) :
    -deriv (fun x2 ↦ (-Ks) * log ((x1 - x2) / ell) + gs * (x1 - x2) - fa * x1 - fb * x2) x2 = fb - Ks / (x1 - x2) + gs := by
  have hder : HasDerivAt (fun x2 ↦ (-Ks) * log ((x1 - x2) / ell) + gs * (x1 - x2) - fa * x1 - fb * x2) _ x2 :=
    (((((((hasDerivAt_id' _).const_sub x1).div_const ell).log (by positivity)).const_mul (-Ks)).fun_add (((hasDerivAt_id' _).const_sub x1).const_mul gs)).sub_const (fa * x1)).fun_sub ((hasDerivAt_id' _).const_mul fb)
  rw [hder.deriv]
  field_simp
  ring

end ForcesOnTheTwoShockleyPartials
